import Mathlib

/-!
# Moiré fringes of two superposed crystals: visibility and the effect of strain and twist

A plane wave crosses two crystal plates with faces normal to z, exciting one reflection in each. The diffracted beam contains two waves, one diffracted by each plate, whose amplitudes have the moduli Aa and Bb. They interfere with intensity I = Aa² + Bb² + 2·Aa·Bb·cos Φ, where Φ is their phase difference.

Let the second crystal be a slightly deformed copy of the first, with isotropic lateral strain e1, normal strain e3 and twist angle f1 (radians) about z. To first order, its displacement at position (x, y, z) is u = (e1·x − f1·y, f1·x + e1·y, e3·z). The first crystal's reflection has the reciprocal-lattice vector h = (hx, hy, hz), without a factor 2π. The two crystals' reciprocal-lattice vectors differ by Δh = −∇(h·u), and the fringe spacing is the reciprocal length of the lateral (xy) part of Δh.
-/

open Real

namespace MoirFringesOfTwoSuperposedCrystals

/-- For positive amplitude moduli Aa and Bb, the visibility (Imax − Imin)/(Imax + Imin), with Imax = (Aa + Bb)² and Imin = (Aa − Bb)², equals 2·Aa·Bb/(Aa² + Bb²). -/
theorem fringe_visibility_from_amplitudes (Aa Bb : ℝ) (hAa : 0 < Aa) (hBb : 0 < Bb) (hne : (Aa + Bb) ^ 2 + (Aa - Bb) ^ 2 ≠ 0) :
    ((Aa + Bb) ^ 2 - (Aa - Bb) ^ 2) / ((Aa + Bb) ^ 2 + (Aa - Bb) ^ 2) = 2 * Aa * Bb / (Aa ^ 2 + Bb ^ 2) := by
  field_simp
  ring

/-- For uniform strain and twist, the squares of the partial derivatives of h·u with respect to x and y sum to (hx² + hy²)(e1² + f1²). This squared length of the lateral part of Δh depends on neither the normal strain e3 nor the normal component hz. -/
theorem strain_and_twist_add_in_quadrature_in_lateral_gradient (x y z e1 e3 f1 hx hy hz : ℝ) :
    (deriv (fun x ↦ hx * (e1 * x - f1 * y) + hy * (f1 * x + e1 * y) + hz * e3 * z) x) ^ 2 + (deriv (fun y ↦ hx * (e1 * x - f1 * y) + hy * (f1 * x + e1 * y) + hz * e3 * z) y) ^ 2 = (hx ^ 2 + hy ^ 2) * (e1 ^ 2 + f1 ^ 2) := by
  have hder1 : HasDerivAt (fun x ↦ hx * (e1 * x - f1 * y) + hy * (f1 * x + e1 * y) + hz * e3 * z) _ x :=
    (((((hasDerivAt_id' _).const_mul e1).sub_const (f1 * y)).const_mul hx).fun_add ((((hasDerivAt_id' _).const_mul f1).add_const (e1 * y)).const_mul hy)).add_const (hz * e3 * z)
  have hder2 : HasDerivAt (fun y ↦ hx * (e1 * x - f1 * y) + hy * (f1 * x + e1 * y) + hz * e3 * z) _ y :=
    (((((hasDerivAt_id' _).const_mul f1).const_sub (e1 * x)).const_mul hx).fun_add ((((hasDerivAt_id' _).const_mul e1).const_add (f1 * x)).const_mul hy)).add_const (hz * e3 * z)
  rw [hder1.deriv, hder2.deriv]
  ring

end MoirFringesOfTwoSuperposedCrystals
